import Mathlib

/-!
# Flat top and bevel of a receding mask: facet normals and edge velocity

In a section through a hard mask, x points to the right and z down into the solid. A bevel of angle a meets the flat top, of angle 0, at an edge, with a > 0 and sin a ≠ 0. A facet of angle q has the unit normal (sin q, cos q) into the solid and recedes along it at a constant rate: Ra > 0 for the bevel, Rb > 0 for the top. The edge is taken to persist and so to lie on both moving planes. For two facets of angles q₁ and q₂ with rates R₁ and R₂, this gives the edge the horizontal velocity (R₁ cos q₂ − R₂ cos q₁)/sin(q₁ − q₂), positive to the right.
-/

open Real

namespace FlatTopAndBevelOfA

/-- The combination of the bevel normal with weight sin q / sin a and the top normal with weight sin(a − q) / sin a has the x-component sin q, that of the normal of a facet of angle q. The factor 0 is the x-component of the top normal. -/
theorem facet_normal_x_component_from_bevel_and_top (a q : ℝ) (ha : 0 < a) (hq : 0 < q) (hne : sin a ≠ 0) :
    (sin q * sin a + sin (a - q) * 0) / sin a = sin q := by
  field_simp
  ring

/-- For a bevel of angle a and a top of angle 0, the two-facet expression for the horizontal edge velocity equals (Ra − Rb cos a)/sin a. -/
theorem horizontal_edge_velocity_for_flat_top (a Ra Rb : ℝ) (ha : 0 < a) (hRa : 0 < Ra) (hRb : 0 < Rb) (hne : sin (a - 0) ≠ 0)
    (hne1 : sin a ≠ 0) :
    (Ra * cos 0 - Rb * cos a) / sin (a - 0) = (Ra - Rb * cos a) / sin a := by
  norm_num

end FlatTopAndBevelOfA
